import Mathlib

/-!
# Zero-point flux and charge variances of a transmission-line mode

A lossless, linear transmission line, open at both ends, is in its ground state. Each oscillating mode acts as an LC oscillator whose coordinate is the flux that the mode contributes at one end of the line.

Here hb is the reduced Planck constant ħ, and m is the mode number, with m = 1 the half-wavelength fundamental; the theorems allow any positive real m. Zline is the line's characteristic impedance √(ℓ/c), where ℓ and c are the inductance and capacitance per unit length. Zmode is the impedance of mode m.

The hypothesis eZmode assumes Zmode = 2·Zline/(mπ). The LC-oscillator ground-state variances, hb·Zmode/2 for the flux and hb/(2·Zmode) for its conjugate charge, are taken as given. The theorems rewrite these squared zero-point amplitudes algebraically in terms of Zline and m.
-/

open Real

namespace ZeroPointFluxAndChargeVariances

/-- For a mode of impedance Zmode = 2·Zline/(mπ), the zero-point flux variance hb·Zmode/2 equals hb·Zline/(mπ). -/
theorem mode_flux_variance_in_terms_of_line_impedance (hb m Zline Zmode : ℝ) (hhb : 0 < hb) (hm : 0 < m) (hZline : 0 < Zline)
    (eZmode : Zmode = 2 * Zline / (m * π)) :
    hb * Zmode / 2 = hb * Zline / (m * π) := by
  subst eZmode
  ring

/-- For a mode of impedance Zmode = 2·Zline/(mπ), the zero-point variance hb/(2·Zmode) of the conjugate charge equals mπ·hb/(4·Zline). -/
theorem mode_charge_variance_in_terms_of_line_impedance (hb m Zline Zmode : ℝ) (hhb : 0 < hb) (hm : 0 < m) (hZline : 0 < Zline)
    (eZmode : Zmode = 2 * Zline / (m * π)) :
    hb / (2 * Zmode) = m * π * hb / (4 * Zline) := by
  subst eZmode
  field_simp
  ring

end ZeroPointFluxAndChargeVariances
